import Mathlib

/-!
# Mean-field spin response and heat-capacity jump for general spin

Spins of quantum number s on a Bravais lattice, coupled by isotropic, temperature-independent exchange, order continuously in zero applied field and are treated in mean-field theory. For one spin, u = S^z/s (S^z dimensionless) takes 2s + 1 equally spaced values from −1 to 1, and its energy in the mean field is −k_B·T·x·u. To third order in x, the thermal average of u is m = a·x − b·x³. Here a = ⟨u²⟩ = (s + 1)/(3s) and b = (3⟨u²⟩² − ⟨u⁴⟩)/6, with ⟨u⁴⟩ = (s + 1)(3s² + 3s − 1)/(15s³); the brackets are unweighted averages over the values of u. Inverted to third order in m, the response reads a·x = m + β·m³ with β = b/a³. In a ferromagnet or helix, where all moments are equal, the heat capacity per spin jumps by k_B/(2aβ) at the ordering temperature.
-/

open Real

namespace MeanFieldSpinResponseAndHeat

/-- With the given ⟨u²⟩ and ⟨u⁴⟩, the coefficient b = (3⟨u²⟩² − ⟨u⁴⟩)/6 equals (s + 1)(2s² + 2s + 1)/(90s³). -/
theorem cubic_response_coefficient_from_spin_moments (s : ℝ) (hs : 0 < s) :
    (3 * ((s + 1) / (3 * s)) ^ 2 - (s + 1) * (3 * s ^ 2 + 3 * s - 1) / (15 * s ^ 3)) / 6 = (s + 1) * (2 * s ^ 2 + 2 * s + 1) / (90 * s ^ 3) := by
  field_simp
  ring

/-- The coefficient β = b/a³ of the inverted response equals 3(2s² + 2s + 1)/(10(s + 1)²). -/
theorem inverse_response_coefficient_eq (s : ℝ) (hs : 0 < s) :
    (s + 1) * (2 * s ^ 2 + 2 * s + 1) / (90 * s ^ 3) / ((s + 1) / (3 * s)) ^ 3 = 3 * (2 * s ^ 2 + 2 * s + 1) / (10 * (s + 1) ^ 2) := by
  field_simp
  ring

/-- The heat-capacity jump per spin of the equal-moment structure, 1/(2aβ) in units of k_B, equals 5s(s + 1)/(2s² + 2s + 1). -/
theorem equal_moment_heat_capacity_jump_eq (s : ℝ) (hs : 0 < s) :
    1 / (2 * ((s + 1) / (3 * s)) * (3 * (2 * s ^ 2 + 2 * s + 1) / (10 * (s + 1) ^ 2))) = 5 * s * (s + 1) / (2 * s ^ 2 + 2 * s + 1) := by
  field_simp
  ring

end MeanFieldSpinResponseAndHeat
